import Mathlib

/-!
# Floating-gate cell: threshold shift and displacement work from injected charge

A floating gate, written by hot electrons, is a conductor coupled through constant capacitances to the control gate (c1), the drain and select gate (c2, c3), and the grounded bit line and substrate together (c4); ct is their sum. Work-function differences are neglected. The voltages v1, v2, v3 belong to c1, c2, c3 and stay constant during writing; in the threshold statements, v2 and v3 are read voltages. The capacitance-weighted mean terminal voltage is vcs = (c1·v1 + c2·v2 + c3·v3)/ct. Injected electrons of total charge magnitude qq change the floating-gate charge from Q0 to Q0 − qq, and its potential under the write voltages from vfa to vfb. The threshold voltage is the control-gate voltage at which the floating gate reaches the fixed potential vs under read conditions; vta is its value before writing.
-/

open Real

namespace FloatingGateCellThresholdShiftAnd

/-- At the floating-gate potential vfa = vcs + Q0/ct, the charges on the floating-gate sides of the four capacitors add up to Q0. -/
theorem floating_gate_potential_satisfies_charge_balance (c1 c2 c3 c4 v1 v2 v3 Q0 ct vcs vfa : ℝ) (hc1 : 0 < c1) (hc2 : 0 < c2) (hc3 : 0 < c3)
    (hc4 : 0 < c4) (hv1 : 0 < v1) (hv2 : 0 < v2) (hv3 : 0 < v3)
    (ect : ct = c1 + c2 + c3 + c4) (evcs : vcs = (c1 * v1 + c2 * v2 + c3 * v3) / ct)
    (evfa : vfa = vcs + Q0 / ct) :
    c1 * (vfa - v1) + c2 * (vfa - v2) + c3 * (vfa - v3) + c4 * vfa = Q0 := by
  subst evfa evcs ect
  field_simp
  ring

/-- With the control gate at vta = (ct·vs − c2·v2 − c3·v3)/c1 − Q0/c1 and the other terminals at their read voltages, a floating gate at potential vs carries the charge Q0. -/
theorem threshold_voltage_satisfies_charge_balance (c1 c2 c3 c4 v2 v3 vs Q0 ct vta : ℝ) (hc1 : 0 < c1) (hc2 : 0 < c2) (hc3 : 0 < c3)
    (hc4 : 0 < c4) (hv2 : 0 < v2) (hv3 : 0 < v3) (hvs : 0 < vs)
    (ect : ct = c1 + c2 + c3 + c4)
    (evta : vta = (ct * vs - c2 * v2 - c3 * v3) / c1 - Q0 / c1) :
    c1 * (vs - vta) + c2 * (vs - v2) + c3 * (vs - v3) + c4 * vs = Q0 := by
  subst evta ect
  field_simp
  ring

/-- With the control gate raised from vta by qq/c1 and the other read voltages unchanged, a floating gate at the same potential vs carries the charge Q0 − qq. -/
theorem threshold_shift_matches_injected_charge (c1 c2 c3 c4 v2 v3 qq vs Q0 ct vta : ℝ) (hc1 : 0 < c1) (hc2 : 0 < c2) (hc3 : 0 < c3)
    (hc4 : 0 < c4) (hv2 : 0 < v2) (hv3 : 0 < v3) (hqq : 0 < qq) (hvs : 0 < vs)
    (ect : ct = c1 + c2 + c3 + c4)
    (evta : vta = (ct * vs - c2 * v2 - c3 * v3) / c1 - Q0 / c1) :
    c1 * (vs - (vta + qq / c1)) + c2 * (vs - v2) + c3 * (vs - v3) + c4 * vs = Q0 - qq := by
  subst evta ect
  field_simp
  ring

/-- When the floating-gate charge goes from Q0 to Q0 − qq at constant terminal voltages, the sum over the driven terminals of voltage times change in the charge on the terminal's side of its capacitor equals qq·vcs. -/
theorem displacement_work_eq_injected_charge_mul_weighted_voltage (c1 c2 c3 c4 v1 v2 v3 qq Q0 ct vcs vfa vfb : ℝ) (hc1 : 0 < c1) (hc2 : 0 < c2)
    (hc3 : 0 < c3) (hc4 : 0 < c4) (hv1 : 0 < v1) (hv2 : 0 < v2) (hv3 : 0 < v3) (hqq : 0 < qq)
    (ect : ct = c1 + c2 + c3 + c4) (evcs : vcs = (c1 * v1 + c2 * v2 + c3 * v3) / ct)
    (evfa : vfa = vcs + Q0 / ct) (evfb : vfb = vcs + (Q0 - qq) / ct) :
    v1 * (c1 * (v1 - vfb) - c1 * (v1 - vfa)) + v2 * (c2 * (v2 - vfb) - c2 * (v2 - vfa)) + v3 * (c3 * (v3 - vfb) - c3 * (v3 - vfa)) = qq * vcs := by
  subst evfb evfa evcs ect
  ring

end FloatingGateCellThresholdShiftAnd
